import Mathlib

/-!
# Forces on a dissolved atom from an electric current and a temperature gradient

Dilute, independent solute atoms drift along x in a conducting host, with a flux linear in the driving forces. A force here is the mechanical force that would give the same drift. The host's field is E = ρj + S·dT/dx. T0 is the local temperature, ee the elementary charge, rr the resistivity ρ, jj the current density j along +x, and Sb the Seebeck coefficient S.

In the first theorem, Zc is the solute's effective charge number, g is dT/dx, and qs is the thermal coefficient at zero field: the force is Zc·ee·E − (qs/T0)·dT/dx. In the second, the effective charge number is −Zc, g is −dT/dx, and qs is the heat of transport, defined at zero current: the force is −Zc·ee·ρj − (qs/T0)·dT/dx.
-/

open Real

namespace ForcesOnADissolvedAtomFrom

/-- The force written with the electric field equals a force written with the current density. The Seebeck part of the field is absorbed into the thermal term, whose coefficient becomes qs − Zc·ee·Sb·T0. -/
theorem force_from_field_eq_force_from_current (T0 g Zc ee rr jj Sb qs : ℝ) (hT0 : 0 < T0) (hg : 0 < g) (hZc : 0 < Zc) (hee : 0 < ee)
    (hrr : 0 < rr) (hjj : 0 < jj) (hSb : 0 < Sb) (hqs : 0 < qs) :
    Zc * ee * (rr * jj + Sb * g) - qs * g / T0 = Zc * ee * rr * jj - (qs - Zc * ee * Sb * T0) * g / T0 := by
  field_simp
  ring

/-- When the current and the temperature gradient push the solute in opposite directions, the total force is the force due to the current times 1 − g/g_eq. Here g_eq = Zc·ee·rr·jj·T0/qs is the temperature gradient equivalent to the current. -/
theorem opposing_forces_eq_current_force_mul_one_sub_gradient_ratio (T0 g Zc ee rr jj qs : ℝ) (hT0 : 0 < T0) (hg : 0 < g) (hZc : 0 < Zc) (hee : 0 < ee)
    (hrr : 0 < rr) (hjj : 0 < jj) (hqs : 0 < qs) :
    (-Zc) * ee * rr * jj + qs * g / T0 = (-Zc) * ee * rr * jj * (1 - g / (Zc * ee * rr * jj * T0 / qs)) := by
  field_simp
  ring

end ForcesOnADissolvedAtomFrom
